import Mathlib

/-!
# Charge-state fractions and released electrons in stepwise ionisation of lithium

Lithium atoms, all neutral at first, are ionised by electrons in single steps, Li → Li⁺ → Li²⁺, in a uniform plasma at constant temperature. Recombination and ionisation beyond Li²⁺ are omitted. The electron density nₑ may vary in time, so progress is measured by the exposure x = ∫ nₑ dt, taken to be positive. The constants a and b are the rate coefficients for Li → Li⁺ and Li⁺ → Li²⁺; they are positive and unequal. The neutral fraction is taken as f0 = exp(−a·x), and the fraction that has not yet reached Li²⁺ as G = (a·exp(−b·x) − b·exp(−a·x))/(a − b). The Li⁺ fraction is then G − f0 and the Li²⁺ fraction is 1 − G. Z stands for 2 − f0 − G. The derivative is with respect to the exposure x.
-/

open Real

namespace ChargeStateFractionsAndReleasedElectrons

/-- The derivative of the Li⁺ fraction G − f0 with respect to the exposure x equals the gain a·f0 from ionisation of neutral Li minus the loss b·(G − f0) from ionisation to Li²⁺. -/
theorem singly_ionised_fraction_satisfies_rate_equation (a b x G f0 : ℝ) (ha : 0 < a) (hb : 0 < b) (hx : 0 < x) (hne : a - b ≠ 0)
    (eG : G = (a * exp ((-b) * x) - b * exp ((-a) * x)) / (a - b))
    (ef0 : f0 = exp ((-a) * x)) :
    deriv (fun x ↦ (a * exp ((-b) * x) - b * exp ((-a) * x)) / (a - b) - exp ((-a) * x)) x = a * f0 - b * (G - f0) := by
  subst ef0 eG
  have hder : HasDerivAt (fun x ↦ (a * exp ((-b) * x) - b * exp ((-a) * x)) / (a - b) - exp ((-a) * x)) _ x :=
    (((((hasDerivAt_id' _).const_mul (-b)).exp.const_mul a).fun_sub (((hasDerivAt_id' _).const_mul (-a)).exp.const_mul b)).div_const (a - b)).fun_sub ((hasDerivAt_id' _).const_mul (-a)).exp
  rw [hder.deriv]
  field_simp
  ring

/-- The mean number of electrons released per atom, the Li⁺ fraction G − f0 plus twice the Li²⁺ fraction 1 − G, equals Z = 2 − f0 − G. -/
theorem mean_electrons_released_per_atom (a b x G f0 Z : ℝ) (ha : 0 < a) (hb : 0 < b) (hx : 0 < x) (hne : a - b ≠ 0)
    (eG : G = (a * exp ((-b) * x) - b * exp ((-a) * x)) / (a - b))
    (ef0 : f0 = exp ((-a) * x)) (eZ : Z = 2 - f0 - G) :
    G - f0 + 2 * (1 - G) = Z := by
  subst eZ ef0 eG
  ring

end ChargeStateFractionsAndReleasedElectrons
